import Mathlib

/-!
# Mutual depolarisation of adatom dipoles and the work function

Identical adatoms on a metal are modelled as point dipoles in a plane. They stand perpendicular to it, form a hexagonal lattice and respond linearly to the field of their neighbours. n is the number of adatoms per area, and p is the dipole moment of an isolated adatom, positive when its positive end faces the vacuum. k = c·a, where a is the polarisability volume and c is the pure number for which the sum of 1/R³ over all neighbour distances R equals c·n^(3/2). (√n)³ stands for n^(3/2). At density n each adatom has the moment p/(1 + k·n^(3/2)), and the work function changes by −(e·p/ε₀)·n/(1 + k·n^(3/2)), with e the elementary charge and ε₀ the vacuum permittivity. In the calculation of c, x = exp(−t), where t > 0 is an integration variable, and the series x − x² + x⁴ − x⁵ + … is summed as two geometric series.
-/

open Real

namespace MutualDepolarisationOfAdatomDipolesAnd

/-- The quotient (x − x²)/(1 − x³), which comes from the two geometric series in the calculation of c, equals x/(1 + x + x²). -/
theorem lattice_sum_geometric_quotient_simplified (x : ℝ) (hx : 0 < x) (hne : 1 - x ^ 3 ≠ 0) :
    (x - x ^ 2) / (1 - x ^ 3) = x / (1 + x + x ^ 2) := by
  field_simp
  ring

/-- The moment p/(1 + k·n^(3/2)) equals the isolated moment p minus k·n^(3/2) times that same reduced moment. -/
theorem depolarised_moment_satisfies_self_consistency (n k p : ℝ) (hn : 0 < n) (hk : 0 < k) (hp : 0 < p) :
    p - k * (√n) ^ 3 * p / (1 + k * (√n) ^ 3) = p / (1 + k * (√n) ^ 3) := by
  field_simp
  ring

/-- The derivative of n/(1 + k·n^(3/2)) with respect to the adatom density n is (1 − k·n^(3/2)/2)/(1 + k·n^(3/2))². -/
theorem deriv_coverage_factor_of_work_function_change (n k : ℝ) (hn : 0 < n) (hk : 0 < k) :
    deriv (fun n ↦ n / (1 + k * (√n) ^ 3)) n = (1 - k * (√n) ^ 3 / 2) / (1 + k * (√n) ^ 3) ^ 2 := by
  have hder : HasDerivAt (fun n ↦ n / (1 + k * (√n) ^ 3)) _ n :=
    (hasDerivAt_id' _).fun_div (((((hasDerivAt_id' _).sqrt (by positivity)).fun_pow 3).const_mul k).const_add 1) (by positivity)
  rw [hder.deriv]
  grind

/-- The relative decrease of the adatom's dipole moment per relative increase of the density n, taken as a derivative, is (3/2)·k·n^(3/2)/(1 + k·n^(3/2)). -/
theorem neg_log_deriv_of_moment_in_log_density (n k p : ℝ) (hn : 0 < n) (hk : 0 < k) (hp : 0 < p) :
    (-n) * deriv (fun n ↦ log (p / (1 + k * (√n) ^ 3))) n = 3 / 2 * k * (√n) ^ 3 / (1 + k * (√n) ^ 3) := by
  have hder : HasDerivAt (fun n ↦ log (p / (1 + k * (√n) ^ 3))) _ n :=
    ((hasDerivAt_const _ p).fun_div (((((hasDerivAt_id' _).sqrt (by positivity)).fun_pow 3).const_mul k).const_add 1) (by positivity)).log (by positivity)
  rw [hder.deriv]
  grind

end MutualDepolarisationOfAdatomDipolesAnd
